import Mathlib

/-!
# Depth lost to the mask in a model of oxide contact etching

Contacts of diameter w with vertical walls are etched into oxide through a mask of thickness m. The oxide depth h starts at zero and follows the assumed model dh/dt = R0/(1+B(h+m)/w): mask and oxide walls hinder transport equally. R0 is the constant rate at zero aspect ratio and B is a dimensionless transport coefficient.

For a constant mask, mu = m/w, and at scaled time T = R0·t/w the scaled depth h/w is (√((1+B·mu)²+2B·T)−1−B·mu)/B. In the fractional-loss theorem, a is the mask-free depth at the same time, divided by w.

In the erosion theorem, the mask top recedes at rate R0/s, where s is the selectivity. There mu is the initial mask thickness divided by w, a = h/w, and tE is the scaled time R0·t/w needed to reach a.
-/

open Real

namespace DepthLostToTheMaskIn

/-- At fixed scaled time T, the derivative of the scaled depth with respect to the scaled mask thickness mu, taken at mu = 0, is 1/√(1 + 2B·T) − 1. -/
theorem scaled_depth_slope_at_zero_mask_thickness (B T : ℝ) (hB : 0 < B) (hT : 0 < T) :
    deriv (fun mu ↦ (√((1 + B * mu) ^ 2 + 2 * B * T) - 1 - B * mu) / B) 0 = 1 / √(1 + 2 * B * T) - 1 := by
  have hder : HasDerivAt (fun mu ↦ (√((1 + B * mu) ^ 2 + 2 * B * T) - 1 - B * mu) / B) _ 0 :=
    ((((((((hasDerivAt_id' _).const_mul B).const_add 1).fun_pow 2).add_const (2 * B * T)).sqrt (by positivity)).sub_const 1).fun_sub ((hasDerivAt_id' _).const_mul B)).div_const B
  rw [hder.deriv]
  field_simp
  ring

/-- The first-order loss of scaled depth, mu·(1 − 1/(1 + B·a)), divided by the mask-free scaled depth a, equals B·mu/(1 + B·a). -/
theorem first_order_fractional_depth_loss (a mu B : ℝ) (ha : 0 < a) (hmu : 0 < mu) (hB : 0 < B) :
    mu * (1 - 1 / (1 + B * a)) / a = B * mu / (1 + B * a) := by
  field_simp
  ring

/-- The scaled etch time tE = s·a + (1 + B·mu − s)(s/B)(1 − exp(−B·a/s)) satisfies the model's equation for an eroding mask, d(tE)/da = 1 + B(a + mu) − (B/s)·tE. -/
theorem etch_time_satisfies_eroding_mask_equation (a mu B s tE : ℝ) (ha : 0 < a) (hmu : 0 < mu) (hB : 0 < B) (hs : 0 < s)
    (etE : tE = s * a + (1 + B * mu - s) * (s / B) * (1 - exp ((-B) * a / s))) :
    deriv (fun a ↦ s * a + (1 + B * mu - s) * (s / B) * (1 - exp ((-B) * a / s))) a = 1 + B * (a + mu) - B / s * tE := by
  subst etE
  have hder : HasDerivAt (fun a ↦ s * a + (1 + B * mu - s) * (s / B) * (1 - exp ((-B) * a / s))) _ a :=
    ((hasDerivAt_id' _).const_mul s).fun_add (((((hasDerivAt_id' _).const_mul (-B)).div_const s).exp.const_sub 1).const_mul ((1 + B * mu - s) * (s / B)))
  rw [hder.deriv]
  field_simp
  ring

end DepthLostToTheMaskIn
